import Mathlib

/-!
# The Δ gauge for relaxed-core and frozen-core energy parabolas

A crystal's energy per atom at volume Vs and core amplitude q is modelled as ka/2·(Vs−Va)² + Kc/2·(q−lam·(Vs−Vr))², with core stiffness Kc, coupling lam>0 and reference volume Vr. Relaxing the core gives a parabola with curvature ka and equilibrium volume Va; freezing it (q=0) gives curvature ka+kap and equilibrium volume Vb, where kap=Kc·lam².

For two parabolas, each zero at its minimum, km (or kc) and Vm (or Vc) are the mean curvature and mean equilibrium volume; dk and dV are the corresponding differences, second minus first. Bulk modulus is curvature times equilibrium volume. With B=km·Vm, bs is the modulus difference over B, vs=dV/Vm, x=Vs/Vm−1, and Dpar is the energy difference over B·Vm.

The gauge Δ is the root-mean-square energy difference over |x|≤hs. The closed form of G=(Δ/(B·Vm))² is taken as given; Glin is its part quadratic in vs and bs.
-/

open Real

namespace TheGaugeForRelaxedCoreAnd

/-- The bulk moduli of two curves with curvatures km ± dk/2 and equilibrium volumes Vm ± dV/2 differ by exactly Vm·dk + km·dV. -/
theorem modulus_difference_from_curvature_and_volume_differences (km Vm dk dV : ℝ) (hkm : 0 < km) (hVm : 0 < Vm) :
    (km + dk / 2) * (Vm + dV / 2) - (km - dk / 2) * (Vm - dV / 2) = Vm * dk + km * dV := by
  ring

/-- The mean of the two bulk moduli equals the central modulus km·Vm plus dk·dV/4. -/
theorem mean_modulus_eq_central_modulus_add_cross_term (km Vm dk dV : ℝ) (hkm : 0 < km) (hVm : 0 < Vm) :
    ((km + dk / 2) * (Vm + dV / 2) + (km - dk / 2) * (Vm - dV / 2)) / 2 = km * Vm + dk * dV / 4 := by
  ring

/-- At fixed volume, the derivative of the model energy with respect to the core amplitude q is Kc·(q − lam·(Vs − Vr)). -/
theorem energy_derivative_in_core_amplitude (Vs Va Vr ka Kc lam q : ℝ) (hVs : 0 < Vs) (hVa : 0 < Va) (hVr : 0 < Vr) (hka : 0 < ka)
    (hKc : 0 < Kc) (hlam : 0 < lam) :
    deriv (fun q ↦ ka / 2 * (Vs - Va) ^ 2 + Kc / 2 * (q - lam * (Vs - Vr)) ^ 2) q = Kc * (q - lam * (Vs - Vr)) := by
  have hder : HasDerivAt (fun q ↦ ka / 2 * (Vs - Va) ^ 2 + Kc / 2 * (q - lam * (Vs - Vr)) ^ 2) _ q :=
    ((((hasDerivAt_id' _).sub_const (lam * (Vs - Vr))).fun_pow 2).const_mul (Kc / 2)).const_add (ka / 2 * (Vs - Va) ^ 2)
  rw [hder.deriv]
  ring

/-- At the relaxed amplitude q = lam·(Vs − Vr) the core term vanishes, and the energy is the parabola ka/2·(Vs − Va)². -/
theorem relaxed_core_energy (Vs Va Vr ka Kc lam : ℝ) (hVs : 0 < Vs) (hVa : 0 < Va) (hVr : 0 < Vr) (hka : 0 < ka)
    (hKc : 0 < Kc) (hlam : 0 < lam) :
    ka / 2 * (Vs - Va) ^ 2 + Kc / 2 * (lam * (Vs - Vr) - lam * (Vs - Vr)) ^ 2 = ka / 2 * (Vs - Va) ^ 2 := by
  ring

/-- Freezing the core at q = 0 adds Kc·lam²/2·(Vs − Vr)² to the relaxed-core energy. -/
theorem frozen_core_adds_quadratic_energy (Vs Va Vr ka Kc lam : ℝ) (hVs : 0 < Vs) (hVa : 0 < Va) (hVr : 0 < Vr) (hka : 0 < ka)
    (hKc : 0 < Kc) (hlam : 0 < lam) :
    ka / 2 * (Vs - Va) ^ 2 + Kc / 2 * (0 - lam * (Vs - Vr)) ^ 2 = ka / 2 * (Vs - Va) ^ 2 + Kc * lam ^ 2 / 2 * (Vs - Vr) ^ 2 := by
  ring

/-- The frozen-core energy is a parabola with curvature ka + kap and minimum at Vb = (ka·Va + kap·Vr)/(ka + kap), plus the constant ka·kap·(Vr − Va)²/(2·(ka + kap)). -/
theorem frozen_core_energy_is_shifted_parabola (Vs Va Vr ka kap Vb : ℝ) (hVs : 0 < Vs) (hVa : 0 < Va) (hVr : 0 < Vr) (hka : 0 < ka)
    (hkap : 0 < kap) (eVb : Vb = (ka * Va + kap * Vr) / (ka + kap)) :
    ka / 2 * (Vs - Va) ^ 2 + kap / 2 * (Vs - Vr) ^ 2 = (ka + kap) / 2 * (Vs - Vb) ^ 2 + ka * kap * (Vr - Va) ^ 2 / (2 * (ka + kap)) := by
  subst eVb
  field_simp
  ring

/-- Freezing the core shifts the equilibrium volume, relative to the mean equilibrium volume Vc, by (kap/kc)·(Vr/Vc − 1). -/
theorem frozen_core_relative_volume_error (Va Vr ka kap Vb Vc kc : ℝ) (hVa : 0 < Va) (hVr : 0 < Vr) (hka : 0 < ka) (hkap : 0 < kap)
    (eVb : Vb = (ka * Va + kap * Vr) / (ka + kap)) (eVc : Vc = (Va + Vb) / 2)
    (ekc : kc = ka + kap / 2) :
    (Vb - Va) / Vc = kap / kc * (Vr / Vc - 1) := by
  subst ekc eVc eVb
  field_simp
  ring

/-- Freezing the core changes the bulk modulus, relative to the central modulus kc·Vc, by (kap/kc)·(Vr/Vc). -/
theorem frozen_core_relative_modulus_error (Va Vr ka kap Vb Vc kc : ℝ) (hVa : 0 < Va) (hVr : 0 < Vr) (hka : 0 < ka) (hkap : 0 < kap)
    (eVb : Vb = (ka * Va + kap * Vr) / (ka + kap)) (eVc : Vc = (Va + Vb) / 2)
    (ekc : kc = ka + kap / 2) :
    ((ka + kap) * Vb - ka * Va) / (kc * Vc) = kap / kc * Vr / Vc := by
  subst ekc eVc eVb
  field_simp
  ring

/-- The scaled energy difference of two parabolas with relative curvatures 1 ± (bs − vs)/2 and minima at x = ±vs/2 is the sum of −vs·x, which is odd in the strain x, and (bs − vs)/2·(x² + vs²/4), which is even. -/
theorem parabola_difference_odd_and_even_parts (x vs bs Dpar : ℝ)
    (eDpar : Dpar = (1 + (bs - vs) / 2) * (x - vs / 2) ^ 2 / 2 - (1 - (bs - vs) / 2) * (x + vs / 2) ^ 2 / 2) :
    Dpar = (-vs) * x + (bs - vs) / 2 * (x ^ 2 + vs ^ 2 / 4) := by
  subst eDpar
  ring

/-- For equal curvatures (bs = vs), the closed form of the squared scaled gauge reduces to vs²·hs²/3. -/
theorem squared_gauge_for_rigid_displacement (hs vs : ℝ) (hhs : 0 < hs) :
    vs ^ 2 * hs ^ 2 / 3 + (vs - vs) ^ 2 * (hs ^ 4 / 20 + vs ^ 2 * hs ^ 2 / 24 + vs ^ 4 / 64) = vs ^ 2 * hs ^ 2 / 3 := by
  ring

/-- For a common equilibrium volume (vs = 0), the closed form of the squared scaled gauge reduces to bs²·hs⁴/20. -/
theorem squared_gauge_for_common_minimum (hs bs : ℝ) (hhs : 0 < hs) :
    0 ^ 2 * hs ^ 2 / 3 + (bs - 0) ^ 2 * (hs ^ 4 / 20 + 0 ^ 2 * hs ^ 2 / 24 + 0 ^ 4 / 64) = bs ^ 2 * hs ^ 4 / 20 := by
  ring

/-- The closed form G minus its small-error part Glin equals the volume term vs²·hs²/3 times the factor (bs − vs)²·(1/8 + 3·vs²/(64·hs²)). -/
theorem squared_gauge_small_error_remainder (hs vs bs G Glin : ℝ) (hhs : 0 < hs)
    (eG : G = vs ^ 2 * hs ^ 2 / 3 + (bs - vs) ^ 2 * (hs ^ 4 / 20 + vs ^ 2 * hs ^ 2 / 24 + vs ^ 4 / 64))
    (eGlin : Glin = vs ^ 2 * hs ^ 2 / 3 + (bs - vs) ^ 2 * hs ^ 4 / 20) :
    G - Glin = vs ^ 2 * hs ^ 2 / 3 * (bs - vs) ^ 2 * (1 / 8 + 3 * vs ^ 2 / (64 * hs ^ 2)) := by
  subst eGlin eG
  field_simp
  ring

end TheGaugeForRelaxedCoreAnd
